import Mathlib

/-!
# Image-charge correction for a charged defect in a cubic supercell

A charged defect sits in a periodically repeated cubic cell of side Ls with a neutralising background, in a linear dielectric of permittivity es = ε₀εᵣ (SI units). Its rigid, localised density ρ has total charge Qs, dipole moment of magnitude ps and second moment Ms = ∫r²ρ d³r. The correction, isolated minus periodic energy, is −1/(8π·es) times the double integral of ρ(r)w(r−r′)ρ(r′), with kernel w(r) ≈ −als/Ls + 2πr²/(3Ls³). The Madelung constant als is summed over integer triples n; powers of the auxiliary variable z record n². Point charges c1, c2, c3 lie at positions x1, x2, x3 on a line. Charge states qa, qb have uncorrected formation energies A1, A2 with the Fermi level at the valence band maximum. Eu = als·e²/(8π·es·Ls) is the leading correction for one elementary charge e.
-/

open Real

namespace ImageChargeCorrectionForACharged

/-- The expansion of (1 + 2z + 2z⁴)³, whose coefficients count the integer triples with components from −2 to 2 by their squared length n². For n² = 1 to 6 the coefficients are 6, 12, 8, 6, 24 and 24. -/
theorem lattice_shell_counting_polynomial (z : ℝ) (hz : 0 < z) :
    (1 + 2 * z + 2 * z ^ 4) ^ 3 = 1 + 6 * z + 12 * z ^ 2 + 8 * z ^ 3 + 6 * z ^ 4 + 24 * z ^ 5 + 24 * z ^ 6 + 12 * z ^ 8 + 24 * z ^ 9 + 8 * z ^ 12 := by
  ring

/-- For three point charges on a line, the sum over ordered pairs of the product of the charges and their squared distance equals twice the total charge times the second moment, minus twice the squared dipole moment. -/
theorem three_charge_squared_distance_sum_in_moments (c1 c2 c3 x1 x2 x3 : ℝ) :
    2 * (c1 * c2 * (x1 - x2) ^ 2 + c1 * c3 * (x1 - x3) ^ 2 + c2 * c3 * (x2 - x3) ^ 2) = 2 * (c1 + c2 + c3) * (c1 * x1 ^ 2 + c2 * x2 ^ 2 + c3 * x3 ^ 2) - 2 * (c1 * x1 + c2 * x2 + c3 * x3) ^ 2 := by
  ring

/-- With all parameters positive, weighting the kernel's constant term by Qs² and its r² coefficient by 2·Qs·Ms − 2ps², and multiplying the sum by −1/(8π·es), gives the Madelung term als·Qs²/(8π·es·Ls) minus (Qs·Ms − ps²)/(6·es·Ls³). -/
theorem correction_from_constant_and_quadratic_kernel_terms (Ls Qs Ms ps es als : ℝ) (hLs : 0 < Ls) (hQs : 0 < Qs) (hMs : 0 < Ms) (hps : 0 < ps)
    (hes : 0 < es) (hals : 0 < als) :
    (-((-als) / Ls * Qs ^ 2 + 2 * π / (3 * Ls ^ 3) * (2 * Qs * Ms - 2 * ps ^ 2))) / (8 * π * es) = als * Qs ^ 2 / (8 * π * es * Ls) - (Qs * Ms - ps ^ 2) / (6 * es * Ls ^ 3) := by
  field_simp
  ring

/-- With all parameters positive, the two-term correction without a dipole moment equals the Madelung term times 1 − 4π⟨r²⟩/(3·als·Ls²), where ⟨r²⟩ = Ms/Qs is the mean square radius. -/
theorem dipole_free_correction_via_mean_square_radius (Ls Qs Ms es als : ℝ) (hLs : 0 < Ls) (hQs : 0 < Qs) (hMs : 0 < Ms) (hes : 0 < es)
    (hals : 0 < als) :
    als * Qs ^ 2 / (8 * π * es * Ls) - Qs * Ms / (6 * es * Ls ^ 3) = als * Qs ^ 2 / (8 * π * es * Ls) * (1 - 4 * π * (Ms / Qs) / (3 * als * Ls ^ 2)) := by
  field_simp
  ring

/-- Adding qa²·Eu and qb²·Eu to the formation energies of two different charge states shifts their transition level (A1 − A2)/(qb − qa) by −(qa + qb)·Eu. -/
theorem transition_level_shift_from_leading_correction (A1 A2 Eu qa qb : ℝ) (hne : qb - qa ≠ 0) :
    (A1 + qa ^ 2 * Eu - (A2 + qb ^ 2 * Eu)) / (qb - qa) - (A1 - A2) / (qb - qa) = (-(qa + qb)) * Eu := by
  field_simp
  ring

end ImageChargeCorrectionForACharged
